import Mathlib

/-!
# Face diffusivities and the first moment in a grid model of dopant diffusion

A dopant diffuses from a surface held at concentration C_s into an initially empty solid. Its diffusivity is D₀ + D₁C/C_r, with C_r a reference concentration. Concentrations are in units of C_s, and b = D₁C_s/(D₀C_r), so the diffusivity in units of D₀ is 1 + b·c. Its integral from 0 to c is the flux potential φ(c) = c + b·c²/2.

Two neighbouring nodes of a uniform grid have concentrations ca and cb, or diffusivities da and db. An explicit scheme with arithmetic-mean face diffusivities has time step Δt, spacing h and r = D₀Δt/h². Node 0 is the surface. a1 is the concentration at node 1 after the first step; b1 and b2 are those at nodes 1 and 2 after the second. p0 = φ(1) and pa1 = φ(a1).
-/

open Real

namespace FaceDiffusivitiesAndTheFirstMoment

/-- The arithmetic mean of the diffusivities at two neighbouring nodes, times the concentration difference between them, equals the difference of their flux potentials. -/
theorem arithmetic_mean_mul_concentration_drop_eq_potential_drop (b ca cb : ℝ) (hb : 0 < b) (hca : 0 < ca) (hcb : 0 < cb) :
    (1 + b * ca + (1 + b * cb)) / 2 * (ca - cb) = ca + b * ca ^ 2 / 2 - (cb + b * cb ^ 2 / 2) := by
  ring

/-- The arithmetic mean of two positive diffusivities exceeds their harmonic mean by the square of their difference divided by twice their sum. -/
theorem arithmetic_mean_sub_harmonic_mean_diffusivity (da db : ℝ) (hda : 0 < da) (hdb : 0 < db) :
    (da + db) / 2 - 2 * da * db / (da + db) = (da - db) ^ 2 / (2 * (da + db)) := by
  field_simp
  ring

/-- After two steps of the explicit scheme, the sum of node number times concentration equals 2r times the flux potential at the surface. -/
theorem scaled_moment_after_two_steps (b r p0 a1 pa1 b1 b2 : ℝ) (hb : 0 < b) (hr : 0 < r) (ep0 : p0 = 1 + b / 2)
    (ea1 : a1 = r * p0) (epa1 : pa1 = a1 + b * a1 ^ 2 / 2)
    (eb1 : b1 = a1 + r * (p0 - 2 * pa1)) (eb2 : b2 = r * pa1) :
    b1 + 2 * b2 = 2 * r * p0 := by
  subst eb2 eb1 epa1 ea1 ep0
  ring

/-- For the face between the surface and an empty node, the ratio of the harmonic-mean to the arithmetic-mean diffusivity is 4(1 + b)/(2 + b)². -/
theorem harmonic_to_arithmetic_ratio_at_first_face (b : ℝ) (hb : 0 < b) :
    2 * (1 + b) / (2 + b) / (1 + b / 2) = 4 * (1 + b) / (2 + b) ^ 2 := by
  field_simp
  ring

end FaceDiffusivitiesAndTheFirstMoment
